import Mathlib

/-!
# Si/SiGe interdiffusivity under interstitial injection

Implant damage injects self-interstitials into a Si/SiGe stack at fixed temperature, composition, strain and Fermi level. Interdiffusion runs through interstitials and vacancies alone, each contribution being proportional to the defect's concentration. Stars mark point-defect equilibrium. In the theorems, x = C_I/C_I* is the interstitial concentration relative to equilibrium, and u is the interstitial-mediated fraction of the equilibrium interdiffusivity D*. With v = C_V/C_V* the corresponding ratio for vacancies, the interdiffusivity D obeys D/D* = u·x + (1 − u)·v.

Recombination and pair generation are taken to be fast enough to hold local equilibrium, so x·v = 1 and D/D* = u·x + (1 − u)/x. Assuming instead that the vacancies stay at equilibrium, v = 1, violates this premise for x ≠ 1 and gives the incorrect expression D/D* = u·x + 1 − u.
-/

open Real

namespace SiSigeInterdiffusivityUnderInterstitialInjection

/-- For x > 0 and u > 0, the expression u·x + 1 − u for D/D*, which comes from the incorrect assumption that vacancies stay at equilibrium, has derivative u with respect to the relative interstitial concentration x. -/
theorem interdiffusivity_slope_with_vacancies_held_at_equilibrium (x u : ℝ) (hx : 0 < x) (hu : 0 < u) :
    deriv (fun x ↦ u * x + 1 - u) x = u := by
  have hder : HasDerivAt (fun x ↦ u * x + 1 - u) _ x :=
    (((hasDerivAt_id' _).const_mul u).add_const 1).sub_const u
  rw [hder.deriv]
  ring

/-- For x > 0 and u > 0, with the local-equilibrium expression D/D* = u·x + (1 − u)/x, the relative change in interdiffusivity D/D* − 1 multiplied by x equals (x − 1)(u·x − 1 + u). -/
theorem factorization_of_interdiffusivity_change_in_local_equilibrium (x u : ℝ) (hx : 0 < x) (hu : 0 < u) :
    x * (u * x + (1 - u) / x - 1) = (x - 1) * (u * x - 1 + u) := by
  field_simp
  ring

end SiSigeInterdiffusivityUnderInterstitialInjection
